import Mathlib

/-!
# Equilibrium of the stresses in an elastic half-space under a cosine surface tension

To find the traction that closes a shallow pit between two bonded silicon wafers, each wafer is modelled as an isotropic, linearly elastic half-space. The coordinate x runs along the surface, and z is the depth into the solid; tension counts as positive. A normal surface tension p·cos(kx), with amplitude p and wavenumber k and without shear, produces the plane-strain stresses

σ_xx = p(1 − kz)·exp(−kz)·cos(kx),
σ_zz = p(1 + kz)·exp(−kz)·cos(kx),
σ_xz = p·kz·exp(−kz)·sin(kx).

The theorems check that these stresses satisfy the two in-plane equations of equilibrium without body forces. The common factor p is left out, so the differentiated expressions are σ_xx/p, σ_zz/p and σ_xz/p. Both theorems are stated for positive x, z and k.
-/

open Real

namespace EquilibriumOfTheStressesInAn

/-- For positive x, z and k, the stresses per unit amplitude p satisfy the force balance parallel to the surface: ∂σ_xx/∂x + ∂σ_xz/∂z = 0. -/
theorem stress_equilibrium_along_surface (x z k : ℝ) (hx : 0 < x) (hz : 0 < z) (hk : 0 < k) :
    deriv (fun x ↦ (1 - k * z) * exp ((-k) * z) * cos (k * x)) x + deriv (fun z ↦ k * z * exp ((-k) * z) * sin (k * x)) z = 0 := by
  have hder1 : HasDerivAt (fun x ↦ (1 - k * z) * exp ((-k) * z) * cos (k * x)) _ x :=
    ((hasDerivAt_id' _).const_mul k).cos.const_mul ((1 - k * z) * exp ((-k) * z))
  have hder2 : HasDerivAt (fun z ↦ k * z * exp ((-k) * z) * sin (k * x)) _ z :=
    (((hasDerivAt_id' _).const_mul k).fun_mul ((hasDerivAt_id' _).const_mul (-k)).exp).mul_const (sin (k * x))
  rw [hder1.deriv, hder2.deriv]
  ring

/-- For positive x, z and k, the stresses per unit amplitude p satisfy the force balance in the depth direction: ∂σ_xz/∂x + ∂σ_zz/∂z = 0. -/
theorem stress_equilibrium_normal_to_surface (x z k : ℝ) (hx : 0 < x) (hz : 0 < z) (hk : 0 < k) :
    deriv (fun x ↦ k * z * exp ((-k) * z) * sin (k * x)) x + deriv (fun z ↦ (1 + k * z) * exp ((-k) * z) * cos (k * x)) z = 0 := by
  have hder1 : HasDerivAt (fun x ↦ k * z * exp ((-k) * z) * sin (k * x)) _ x :=
    ((hasDerivAt_id' _).const_mul k).sin.const_mul (k * z * exp ((-k) * z))
  have hder2 : HasDerivAt (fun z ↦ (1 + k * z) * exp ((-k) * z) * cos (k * x)) _ z :=
    ((((hasDerivAt_id' _).const_mul k).const_add 1).fun_mul ((hasDerivAt_id' _).const_mul (-k)).exp).mul_const (cos (k * x))
  rw [hder1.deriv, hder2.deriv]
  ring

end EquilibriumOfTheStressesInAn
